import Mathlib

/-!
# Landé factor and de Gennes factor of a rare-earth ion

A rare-earth ion has fixed orbital and spin quantum numbers L and S and stays in a single multiplet of total angular momentum J = L + S (as vectors). Angular momenta are in units of ħ, and the spin g factor is taken as 2. Within the multiplet, the projected spin is c times the total angular momentum, with c = [J(J+1) + S(S+1) − L(L+1)] / (2J(J+1)).

The quantum numbers J, L and S are written jq, lq and sq, and gf is the Landé factor g_J. The de Gennes factor is G = (g_J − 1)² J(J+1). In the two extreme couplings, the quantum numbers obey J = L + S or J = L − S, and L is written as jq − sq or jq + sq.
-/

open Real

namespace LandFactorAndDeGennesFactor

/-- One plus the spin projection coefficient c equals the Landé factor g_J. -/
theorem one_add_spin_projection_eq_lande_factor (jq lq sq gf : ℝ) (hjq : 0 < jq) (hlq : 0 < lq) (hsq : 0 < sq)
    (egf : gf = 3 / 2 + (sq * (sq + 1) - lq * (lq + 1)) / (2 * jq * (jq + 1))) :
    1 + (jq * (jq + 1) + sq * (sq + 1) - lq * (lq + 1)) / (2 * jq * (jq + 1)) = gf := by
  subst egf
  field_simp
  ring

/-- For J = L + S, the Landé factor minus one equals S/J. -/
theorem lande_factor_sub_one_of_j_eq_l_add_s (jq sq : ℝ) (hjq : 0 < jq) (hsq : 0 < sq) :
    3 / 2 + (sq * (sq + 1) - (jq - sq) * (jq - sq + 1)) / (2 * jq * (jq + 1)) - 1 = sq / jq := by
  field_simp
  ring

/-- For J = L + S, the de Gennes factor equals S²(J+1)/J. -/
theorem de_gennes_factor_of_j_eq_l_add_s (jq sq : ℝ) (hjq : 0 < jq) (hsq : 0 < sq) :
    (3 / 2 + (sq * (sq + 1) - (jq - sq) * (jq - sq + 1)) / (2 * jq * (jq + 1)) - 1) ^ 2 * jq * (jq + 1) = sq ^ 2 * (jq + 1) / jq := by
  field_simp
  ring

/-- For J = L − S, the Landé factor minus one equals −S/(J+1). -/
theorem lande_factor_sub_one_of_j_eq_l_sub_s (jq sq : ℝ) (hjq : 0 < jq) (hsq : 0 < sq) :
    3 / 2 + (sq * (sq + 1) - (jq + sq) * (jq + sq + 1)) / (2 * jq * (jq + 1)) - 1 = (-sq) / (jq + 1) := by
  field_simp
  ring

/-- For J = L − S, the de Gennes factor equals S²J/(J+1). -/
theorem de_gennes_factor_of_j_eq_l_sub_s (jq sq : ℝ) (hjq : 0 < jq) (hsq : 0 < sq) :
    (3 / 2 + (sq * (sq + 1) - (jq + sq) * (jq + sq + 1)) / (2 * jq * (jq + 1)) - 1) ^ 2 * jq * (jq + 1) = sq ^ 2 * jq / (jq + 1) := by
  field_simp
  ring

/-- For J = L + S, the squared spin S(S+1) exceeds the de Gennes factor S²(J+1)/J by SL/J, with L written as J − S. -/
theorem spin_square_sub_de_gennes_factor_of_j_eq_l_add_s (jq sq : ℝ) (hjq : 0 < jq) (hsq : 0 < sq) :
    sq * (sq + 1) - sq ^ 2 * (jq + 1) / jq = sq * (jq - sq) / jq := by
  field_simp
  ring

end LandFactorAndDeGennesFactor
